import Mathlib

/-!
# Tunnel current at the end of a programming pulse in a charge-trap cell

A charge-trap memory cell is programmed by a pulse of duration τ at constant gate voltage V_G. The nitride traps a constant fraction η of the injected electrons, so the threshold V_T obeys dV_T/dt = ηJ/C_g, where C_g is the capacitance per area between trapped charge and gate. The injected current density is taken as J = J_r·exp[(V_G − V_T − U_r)/v₀], with J_r its value at the reference overdrive U_r and v₀ > 0.

In the theorems, x > 0 is J/J_r at the start of the pulse, and a = ηJ_rτ/(C_g·v₀) > 0 is the dimensionless pulse strength. In this model exp(V_T/v₀) grows linearly in time, so the pulse raises J_r/J by a. The normalized current J/J_r at the end of the pulse is therefore x/(1 + a·x). The theorems take this expression as given and compute its derivatives.
-/

open Real

namespace TunnelCurrentAtTheEndOf

/-- At fixed starting current x, the derivative of the normalized end-of-pulse current x/(1 + a·x) with respect to the pulse strength a is minus the square of that end-of-pulse current. -/
theorem end_current_deriv_wrt_pulse_strength (x a : ℝ) (hx : 0 < x) (ha : 0 < a) :
    deriv (fun a ↦ x / (1 + a * x)) a = -(x / (1 + a * x)) ^ 2 := by
  have hder : HasDerivAt (fun a ↦ x / (1 + a * x)) _ a :=
    (hasDerivAt_const _ x).fun_div (((hasDerivAt_id' _).mul_const x).const_add 1) (by positivity)
  rw [hder.deriv]
  field_simp
  ring

/-- At fixed pulse strength a, the derivative of the normalized end-of-pulse current x/(1 + a·x) with respect to the normalized starting current x is the square of the ratio of end current to starting current. -/
theorem end_current_deriv_wrt_start_current (x a : ℝ) (hx : 0 < x) (ha : 0 < a) :
    deriv (fun x ↦ x / (1 + a * x)) x = (x / (1 + a * x)) ^ 2 / x ^ 2 := by
  have hder : HasDerivAt (fun x ↦ x / (1 + a * x)) _ x :=
    (hasDerivAt_id' _).fun_div (((hasDerivAt_id' _).const_mul a).const_add 1) (by positivity)
  rw [hder.deriv]
  field_simp
  ring

end TunnelCurrentAtTheEndOf
